import Mathlib

/-!
# Half-range nonuniformity of a bowl-shaped film on a wafer

An oxide film on a wafer is assumed to have the thickness h(r) = hs·(1 + b·r²/R²) over a mapped disc of radius R, where r is the distance from the centre. Here hs > 0 is the thickness at the centre, and b is the relative increase in thickness from centre to rim, positive for a bowl. The rim thickness is therefore hs·(1 + b). With equal weight for equal area, the mean thickness is hs·(1 + b/2). The half-range, half the difference between the largest and smallest thickness, is hs·b/2. The half-range nonuniformity is the half-range divided by the mean, b/(2·(1 + b/2)). The symbol c denotes a limit on this nonuniformity, written as a fraction; the physically relevant range is 0 < c < 1.
-/

open Real

namespace HalfRangeNonuniformityOfABowl

/-- For a bowl with centre thickness hs and rim thickness hs·(1 + b), the difference of the rim and centre thicknesses divided by their sum equals the half-range nonuniformity b/(2·(1 + b/2)). -/
theorem half_range_nonuniformity_eq_rim_centre_difference_over_sum (hs b : ℝ) (hhs : 0 < hs) (hb : 0 < b) :
    (hs * (1 + b) - hs) / (hs * (1 + b) + hs) = b / (2 * (1 + b / 2)) := by
  field_simp
  ring

/-- For a limit c > 0 and nonzero denominators, the rim thickness hs·(1 + c)/(1 − c) makes the difference of the rim and centre thicknesses divided by their sum exactly equal to c. -/
theorem rim_centre_difference_over_sum_eq_limit_at_threshold_thickness (hs c : ℝ) (hhs : 0 < hs) (hc : 0 < c) (hne : hs * (1 + c) / (1 - c) + hs ≠ 0)
    (hne1 : 1 - c ≠ 0) :
    (hs * (1 + c) / (1 - c) - hs) / (hs * (1 + c) / (1 - c) + hs) = c := by
  field_simp
  ring

end HalfRangeNonuniformityOfABowl
